import Mathlib

/-!
# Decay and backward reconstruction of sine modes in a cooling plate

A plate of thickness L has both faces held at the same fixed temperature. Without heating, the excess u of its temperature above that of the faces obeys ∂u/∂t = D ∂²u/∂x², with x the depth and D the constant thermal diffusivity. The sine modes sin(nπx/L) of u then decay exponentially in time.

In the first theorem, two such temperature profiles differ by three sine modes. Their amplitudes at time zero are a1, a2, a3 and their decay rates r1, r2, r3. N is the mean square of the difference over the depth at time t, and m1 is the average decay rate, weighted by each mode's share of N.

In the second theorem, a3 is instead the amplitude of the mode n = 3 of a single profile u at a later time T, and z = π²DT/L². The amplitude reconstructed for time zero is a3·exp(9z).
-/

open Real

namespace DecayAndBackwardReconstructionOfSine

/-- The time derivative of the logarithm of the mean square difference between the two profiles is −2 times the weighted average decay rate m1. -/
theorem deriv_log_mean_square_eq_neg_two_mean_rate (t a1 a2 a3 r1 r2 r3 N m1 : ℝ) (ht : 0 < t) (ha1 : 0 < a1) (ha2 : 0 < a2) (ha3 : 0 < a3)
    (hr1 : 0 < r1) (hr2 : 0 < r2) (hr3 : 0 < r3)
    (eN : N = (a1 ^ 2 * exp ((-2) * r1 * t) + a2 ^ 2 * exp ((-2) * r2 * t) + a3 ^ 2 * exp ((-2) * r3 * t)) / 2)
    (em1 : m1 = (r1 * a1 ^ 2 * exp ((-2) * r1 * t) + r2 * a2 ^ 2 * exp ((-2) * r2 * t) + r3 * a3 ^ 2 * exp ((-2) * r3 * t)) / (2 * N)) :
    deriv (fun t ↦ log ((a1 ^ 2 * exp ((-2) * r1 * t) + a2 ^ 2 * exp ((-2) * r2 * t) + a3 ^ 2 * exp ((-2) * r3 * t)) / 2)) t = (-2) * m1 := by
  subst em1 eN
  have hder : HasDerivAt (fun t ↦ log ((a1 ^ 2 * exp ((-2) * r1 * t) + a2 ^ 2 * exp ((-2) * r2 * t) + a3 ^ 2 * exp ((-2) * r3 * t)) / 2)) _ t :=
    ((((((hasDerivAt_id' _).const_mul ((-2) * r1)).exp.const_mul (a1 ^ 2)).fun_add (((hasDerivAt_id' _).const_mul ((-2) * r2)).exp.const_mul (a2 ^ 2))).fun_add (((hasDerivAt_id' _).const_mul ((-2) * r3)).exp.const_mul (a3 ^ 2))).div_const 2).log (by positivity)
  rw [hder.deriv]
  field_simp
  ring

/-- With the later amplitude a3 held fixed, the logarithmic derivative of the reconstructed initial amplitude a3·exp(9z) with respect to ln z is 9z. -/
theorem log_sensitivity_of_reconstructed_third_mode (a3 z : ℝ) (ha3 : 0 < a3) (hz : 0 < z) :
    z * deriv (fun z ↦ log (a3 * exp (9 * z))) z = 9 * z := by
  have hder : HasDerivAt (fun z ↦ log (a3 * exp (9 * z))) _ z :=
    (((hasDerivAt_id' _).const_mul 9).exp.const_mul a3).log (by positivity)
  rw [hder.deriv]
  field_simp

end DecayAndBackwardReconstructionOfSine
